import Mathlib

/-!
# Surface recombination in silicon under a charged dielectric

Electrons accumulate in n-type silicon beneath a positively charged dielectric. Assume a planar steady state, Boltzmann statistics, flat quasi-Fermi levels and single-level interface defects.

Here se is the permittivity ε, sk the thermal energy kT, sq the elementary charge q, sQ the dielectric's net charge per area Q, and z the surface value u_s of the reduced potential u = qψ/kT. The pair sa, sb denotes electron and hole densities: neutral-region (n_b, p_b), surface (n_s, p_s) or equilibrium (n₀, p₀), as each comment specifies. sd is the excess density Δn; sn, sp are the electron and hole capture velocities S_n, S_p; sm, sw are the emission densities n₁, p₁, with n₁p₁ = n₀p₀.

For donor density N_D, strong accumulation and rate-limiting hole capture give the recombination velocity S_eff = 2εkT·S_p(N_D + Δn)/Q². With S_p ∝ √T, sD is the temperature-independent factor S_p(N_D + Δn)/√(kT).
-/

open Real

namespace SurfaceRecombinationInSiliconUnderA

/-- Half the square of the surface gradient of u, whose magnitude is qQ/(εkT), divided by the Poisson coefficient q²/(εkT), equals the density n_Q = Q²/(2εkT). -/
theorem field_term_eq_charge_density_scale (se sk sq sQ : ℝ) (hse : 0 < se) (hsk : 0 < sk) (hsq : 0 < sq) (hsQ : 0 < sQ) :
    (sq * sQ / (se * sk)) ^ 2 / 2 / (sq ^ 2 / (se * sk)) = sQ ^ 2 / (2 * se * sk) := by
  field_simp

/-- With sa = n_b, sb = p_b and u_s > 0, the sum of the surface densities n_b exp(u_s) + p_b exp(−u_s) equals the Poisson first-integral expression n_b[exp(u_s) − 1 − u_s] + p_b[exp(−u_s) − 1 + u_s] plus n_b + p_b + (n_b − p_b)u_s. -/
theorem surface_density_sum_decomposition (z sa sb : ℝ) (hz : 0 < z) (hsa : 0 < sa) (hsb : 0 < sb) :
    sa * exp z + sb * exp (-z) = sa * (exp z - 1 - z) + sb * (exp (-z) - 1 + z) + sa + sb + (sa - sb) * z := by
  ring

/-- With sa = n_s, sb = p_s and the defect occupancy f = (S_n n_s + S_p p₁)/[S_n(n_s + n₁) + S_p(p_s + p₁)], the net electron capture rate S_n[n_s(1 − f) − n₁f] equals the Shockley–Read–Hall rate (n_s p_s − n₁p₁)/[(n_s + n₁)/S_p + (p_s + p₁)/S_n]. -/
theorem net_electron_capture_eq_srh_rate (sa sb sp sn sm sw : ℝ) (hsa : 0 < sa) (hsb : 0 < sb) (hsp : 0 < sp) (hsn : 0 < sn)
    (hsm : 0 < sm) (hsw : 0 < sw) :
    sn * (sa * (1 - (sn * sa + sp * sw) / (sn * (sa + sm) + sp * (sb + sw))) - sm * (sn * sa + sp * sw) / (sn * (sa + sm) + sp * (sb + sw))) = (sa * sb - sm * sw) / ((sa + sm) / sp + (sb + sw) / sn) := by
  field_simp
  ring

/-- With sa = n_s, sb = p_s and the same occupancy f, the net hole capture rate S_p[p_s f − p₁(1 − f)] equals the same Shockley–Read–Hall rate. -/
theorem net_hole_capture_eq_srh_rate (sa sb sp sn sm sw : ℝ) (hsa : 0 < sa) (hsb : 0 < sb) (hsp : 0 < sp) (hsn : 0 < sn)
    (hsm : 0 < sm) (hsw : 0 < sw) :
    sp * (sb * (sn * sa + sp * sw) / (sn * (sa + sm) + sp * (sb + sw)) - sw * (1 - (sn * sa + sp * sw) / (sn * (sa + sm) + sp * (sb + sw)))) = (sa * sb - sm * sw) / ((sa + sm) / sp + (sb + sw) / sn) := by
  field_simp
  ring

/-- With sa = n₀ and sb = p₀, adding Δn to both densities raises their product by Δn(n₀ + p₀ + Δn). -/
theorem excess_of_carrier_density_product (sa sb sd : ℝ) (hsa : 0 < sa) (hsb : 0 < sb) (hsd : 0 < sd) :
    (sa + sd) * (sb + sd) - sa * sb = sd * (sa + sb + sd) := by
  ring

/-- At fixed ε, Q and sD, the recombination velocity S_eff = 2εkT·√(kT)·sD/Q² has the logarithmic slope (kT/S_eff)·dS_eff/d(kT) = 3/2. -/
theorem recombination_velocity_log_slope_in_temperature_eq_three_halves (se sk sQ sD : ℝ) (hse : 0 < se) (hsk : 0 < sk) (hsQ : 0 < sQ) (hsD : 0 < sD) :
    sk * deriv (fun sk ↦ 2 * se * sk * √sk * sD / sQ ^ 2) sk / (2 * se * sk * √sk * sD / sQ ^ 2) = 3 / 2 := by
  have hder : HasDerivAt (fun sk ↦ 2 * se * sk * √sk * sD / sQ ^ 2) _ sk :=
    ((((hasDerivAt_id' _).const_mul (2 * se)).fun_mul ((hasDerivAt_id' _).sqrt (by positivity))).mul_const sD).div_const (sQ ^ 2)
  rw [hder.deriv]
  field_simp
  rw [Real.sq_sqrt (by positivity)]
  ring

end SurfaceRecombinationInSiliconUnderA
